import Mathlib

/-!
# Algebra and calculus steps for two-electron integrals in Hylleraas coordinates

Two electrons move around a fixed point nucleus of charge Zs, nonrelativistically and in atomic units. With r₁, r₂ their distances from the nucleus and r₁₂ their separation, the Hylleraas coordinates are s = r₁ + r₂, t = r₁ − r₂ and u = r₁₂, here taken positive. The volume element carries the weight w = u(s² − t²). For a real function f(s, t, u) with partial derivatives f_s, f_t, f_u, the weighted kinetic integrand is (w/2)(|∇₁f|² + |∇₂f|²). The potential energy is −Zs/r₁ − Zs/r₂ + 1/r₁₂. Basis functions with logarithmic factors lead to integrals of powers times logarithms, and the last two theorems give antiderivatives of such products. There log is the natural logarithm, Lt1 abbreviates u³(log u/3 − 1/9), and s serves only as a variable of differentiation.
-/

open Real

namespace AlgebraAndCalculusStepsForTwo

/-- The coefficient of f_s f_u in the weighted kinetic integrand, (u² + st)(s − t) + (u² − st)(s + t), equals 2s(u² − t²). -/
theorem kinetic_cross_term_coefficient_s_u (s t u : ℝ) (hs : 0 < s) (ht : 0 < t) (hu : 0 < u) :
    (u ^ 2 + s * t) * (s - t) + (u ^ 2 - s * t) * (s + t) = 2 * s * (u ^ 2 - t ^ 2) := by
  ring

/-- The coefficient of f_t f_u in the weighted kinetic integrand, (u² + st)(s − t) − (u² − st)(s + t), equals 2t(s² − u²). -/
theorem kinetic_cross_term_coefficient_t_u (s t u : ℝ) (hs : 0 < s) (ht : 0 < t) (hu : 0 < u) :
    (u ^ 2 + s * t) * (s - t) - (u ^ 2 - s * t) * (s + t) = 2 * t * (s ^ 2 - u ^ 2) := by
  ring

/-- For s ≠ t, the weight w times the potential energy −2·Zs/(s + t) − 2·Zs/(s − t) + 1/u equals the polynomial s² − t² − 4·Zs·s·u. -/
theorem weighted_coulomb_potential_is_polynomial (s t u Zs w : ℝ) (hs : 0 < s) (ht : 0 < t) (hu : 0 < u) (hZs : 0 < Zs) (hne : s - t ≠ 0)
    (ew : w = u * (s ^ 2 - t ^ 2)) :
    w * ((-2) * Zs / (s + t) - 2 * Zs / (s - t) + 1 / u) = s ^ 2 - t ^ 2 - 4 * Zs * s * u := by
  subst ew
  field_simp
  ring

/-- For u > 0, the derivative of u³(log u/3 − 1/9) with respect to u is u² log u. -/
theorem antiderivative_of_u_squared_log_u (u : ℝ) (hu : 0 < u) :
    deriv (fun u ↦ u ^ 3 * (log u / 3 - 1 / 9)) u = u ^ 2 * log u := by
  have hder : HasDerivAt (fun u ↦ u ^ 3 * (log u / 3 - 1 / 9)) _ u :=
    ((hasDerivAt_id' _).fun_pow 3).fun_mul ((((hasDerivAt_id' _).log (by positivity)).div_const 3).sub_const (1 / 9))
  rw [hder.deriv]
  field_simp
  ring

/-- The derivative of s⁵(log s/15 − 8/225) with respect to s, evaluated at s = u > 0, equals u·Lt1, that is, u⁴(log u/3 − 1/9). -/
theorem antiderivative_of_u_times_cubic_log_term (u Lt1 : ℝ) (hu : 0 < u) (eLt1 : Lt1 = u ^ 3 * (log u / 3 - 1 / 9)) :
    deriv (fun s ↦ s ^ 5 * (log s / 15 - 8 / 225)) u = u * Lt1 := by
  subst eLt1
  have hder : HasDerivAt (fun s ↦ s ^ 5 * (log s / 15 - 8 / 225)) _ u :=
    ((hasDerivAt_id' _).fun_pow 5).fun_mul ((((hasDerivAt_id' _).log (by positivity)).div_const 15).sub_const (8 / 225))
  rw [hder.deriv]
  field_simp
  ring

end AlgebraAndCalculusStepsForTwo
